import Mathlib

/-!
# Normal strains of a cubic crystal from symmetry-adapted strains

A crystal with a cubic parent lattice of point group m3̄m is homogeneously strained. The axes x, y and z run along the cube edges of the parent, and e1, e2 and e3 are the normal strains ε₁₁, ε₂₂ and ε₃₃ along them. The symmetry-adapted strains are defined as combinations of these: ea = e1 + e2 + e3 is the trace of the strain tensor and belongs to A₁g, while eo = e1 − e2 and et = (2·e3 − e1 − e2)/√3 together belong to E_g. These definitions are the premises, and the theorems invert them.
-/

open Real

namespace NormalStrainsOfACubicCrystal

/-- The normal strain along x is ea/3 + eo/2 − et/(2√3) in terms of the symmetry-adapted strains. -/
theorem normal_strain_x_from_symmetry_adapted (e1 e2 e3 ea eo et : ℝ) (eea : ea = e1 + e2 + e3) (eeo : eo = e1 - e2)
    (eet : et = (2 * e3 - e1 - e2) / √3) :
    e1 = ea / 3 + eo / 2 - et / (2 * √3) := by
  subst eet eeo eea
  field_simp
  rw [Real.sq_sqrt (by positivity)]
  ring

/-- The normal strain along y is ea/3 − eo/2 − et/(2√3) in terms of the symmetry-adapted strains. -/
theorem normal_strain_y_from_symmetry_adapted (e1 e2 e3 ea eo et : ℝ) (eea : ea = e1 + e2 + e3) (eeo : eo = e1 - e2)
    (eet : et = (2 * e3 - e1 - e2) / √3) :
    e2 = ea / 3 - eo / 2 - et / (2 * √3) := by
  subst eet eeo eea
  field_simp
  rw [Real.sq_sqrt (by positivity)]
  ring

/-- The normal strain along z is ea/3 + et/√3 in terms of the symmetry-adapted strains. -/
theorem normal_strain_z_from_symmetry_adapted (e1 e2 e3 ea et : ℝ) (eea : ea = e1 + e2 + e3) (eet : et = (2 * e3 - e1 - e2) / √3) :
    e3 = ea / 3 + et / √3 := by
  subst eet eea
  field_simp
  rw [Real.sq_sqrt (by positivity)]
  ring

end NormalStrainsOfACubicCrystal
